import Mathlib

/-!
# Contact angle of molten tin under an inactive flux

Molten tin and a liquid flux meet a flat, rigid, uniform solid that the flux leaves unchanged. The symbols p, q and g are the tin/gas, flux/gas and tin/flux interfacial tensions. The equilibrium contact angles, in radians, are a for tin in gas and w for tin under flux, both measured through the tin, and b for flux in gas, measured through the flux. Young's equation is assumed for each of the three arrangements, with the same solid/gas tension in both gas measurements. Eliminating the solid's tensions gives g cos w = p cos a − q cos b. Thus (p cos a − q cos b)/cos w is the tin/flux tension inferred from the three angles, and (p cos a − q cos b)/g is the predicted cosine of tin's angle under flux. All tensions and angles are taken as positive.
-/

open Real

namespace ContactAngleOfMoltenTinUnder

/-- For cos w ≠ 0, the derivative of the inferred tin/flux tension with respect to the angle a of tin in gas, with p, q, b and w fixed, is −p sin a / cos w. -/
theorem deriv_inferred_tension_wrt_tin_angle_in_gas (p q a b w : ℝ) (hp : 0 < p) (hq : 0 < q) (ha : 0 < a) (hb : 0 < b) (hw : 0 < w)
    (hne : cos w ≠ 0) :
    deriv (fun a ↦ (p * cos a - q * cos b) / cos w) a = (-p) * sin a / cos w := by
  have hder : HasDerivAt (fun a ↦ (p * cos a - q * cos b) / cos w) _ a :=
    (((hasDerivAt_id' _).cos.const_mul p).sub_const (q * cos b)).div_const (cos w)
  rw [hder.deriv]
  ring

/-- For cos w ≠ 0, the derivative of the inferred tin/flux tension with respect to the angle b of flux in gas, with p, q, a and w fixed, is q sin b / cos w. -/
theorem deriv_inferred_tension_wrt_flux_angle_in_gas (p q a b w : ℝ) (hp : 0 < p) (hq : 0 < q) (ha : 0 < a) (hb : 0 < b) (hw : 0 < w)
    (hne : cos w ≠ 0) :
    deriv (fun b ↦ (p * cos a - q * cos b) / cos w) b = q * sin b / cos w := by
  have hder : HasDerivAt (fun b ↦ (p * cos a - q * cos b) / cos w) _ b :=
    (((hasDerivAt_id' _).cos.const_mul q).const_sub (p * cos a)).div_const (cos w)
  rw [hder.deriv]
  ring

/-- The predicted cosine of tin's contact angle under flux minus the cosine of its angle in gas equals ((p − g) cos a − q cos b)/g. -/
theorem change_in_cosine_of_tin_angle_under_flux (p q g a b : ℝ) (hp : 0 < p) (hq : 0 < q) (hg : 0 < g) (ha : 0 < a) (hb : 0 < b) :
    (p * cos a - q * cos b) / g - cos a = ((p - g) * cos a - q * cos b) / g := by
  field_simp
  ring

end ContactAngleOfMoltenTinUnder
